import Mathlib

/-!
# Fermi factors for phonon emission and absorption by hot electrons

Electrons in a metal have a Fermi distribution at temperature T_e and exchange phonons of energy ε with the lattice. An electron of initial energy E can emit or absorb a phonon only if its initial state is filled and its final state is empty. In the theorems, y is E measured from the chemical potential and divided by k_B·T_e, and sm is ε/(k_B·T_e), which is positive. The occupation of the initial state is 1/(exp y + 1). That of the final state has y − sm in place of y for emission and y + sm for absorption. The expression 1/(exp sm − 1) is the Bose function at the electron temperature T_e, not the occupation of the actual phonons.
-/

open Real

namespace FermiFactorsForPhononEmissionAnd

/-- For phonon emission, the probability that the initial state is filled times the probability that the final state is empty equals the Bose function at the electron temperature times the final-state occupation minus the initial-state occupation. -/
theorem emission_fermi_factor_eq_bose_mul_occupation_difference (sm y : ℝ) (hsm : 0 < sm) (hne : exp sm - 1 ≠ 0) :
    1 / (exp y + 1) * (1 - 1 / (exp (y - sm) + 1)) = (1 / (exp (y - sm) + 1) - 1 / (exp y + 1)) / (exp sm - 1) := by
  simp only [Real.exp_add, Real.exp_sub, Real.exp_neg]
  field_simp
  ring

/-- For phonon absorption, the probability that the initial state is filled times the probability that the final state is empty equals one plus the Bose function at the electron temperature, times the initial-state occupation minus the final-state occupation. -/
theorem absorption_fermi_factor_eq_one_add_bose_mul_occupation_difference (sm y : ℝ) (hsm : 0 < sm) (hne : exp sm - 1 ≠ 0) :
    1 / (exp y + 1) * (1 - 1 / (exp (y + sm) + 1)) = (1 + 1 / (exp sm - 1)) * (1 / (exp y + 1) - 1 / (exp (y + sm) + 1)) := by
  simp only [Real.exp_add, Real.exp_sub, Real.exp_neg]
  field_simp
  ring

end FermiFactorsForPhononEmissionAnd
